import Mathlib

/-!
# Electrostatics of a gate-depleted boron delta layer in diamond

A planar gate lies at x = 0, with x the depth into diamond. An undoped cap of thickness d and permittivity ep covers a sheet of ns boron acceptors per unit area; q > 0 is the elementary charge. The problem is static and one-dimensional, with charge only on gates and acceptor layer.

With one gate, the field vanishes below the sheet. If p holes per unit area remain, Gauss's law gives the cap field q·(ns − p)/ep and the potential drop v = q·(ns − p)·d/ep from gate to sheet. Full depletion means p = 0.

Two variants are considered at full depletion. In one, the acceptors are spread uniformly over d < x < d + t. In the other, a second gate at the same potential lies a distance b below the thin sheet, in the same material, making the cap field (q·ns/ep)·b/(b + d).
-/

open Real

namespace ElectrostaticsOfAGateDepletedBoron

/-- Substituting the hole density p = ns − ep·v/(q·d) into the drop across the cap, q·(ns − p)·d/ep, returns v. -/
theorem hole_density_reproduces_cap_drop (q ns ep d v : ℝ) (hq : 0 < q) (hns : 0 < ns) (hep : 0 < ep) (hd : 0 < d) (hv : 0 < v) :
    q * (ns - (ns - ep * v / (q * d))) * d / ep = v := by
  field_simp
  ring

/-- For the hole density p = ns − ep·v/(q·d), the capacitance per unit area, −q·dp/dv, equals ep/d. -/
theorem cap_capacitance_eq_permittivity_div_thickness (q ns ep d v : ℝ) (hq : 0 < q) (hns : 0 < ns) (hep : 0 < ep) (hd : 0 < d) (hv : 0 < v) :
    (-q) * deriv (fun v ↦ ns - ep * v / (q * d)) v = ep / d := by
  have hder : HasDerivAt (fun v ↦ ns - ep * v / (q * d)) _ v :=
    (((hasDerivAt_id' _).const_mul ep).div_const (q * d)).const_sub ns
  rw [hder.deriv]
  field_simp

/-- The field profile q·ns·(d + t − x)/(ep·t) of the depleted layer of thickness t has derivative −q·ns/(ep·t) with respect to x, which is the layer's charge density divided by the permittivity. -/
theorem field_slope_in_depleted_spread_layer (x q ns ep d t : ℝ) (hx : 0 < x) (hq : 0 < q) (hns : 0 < ns) (hep : 0 < ep) (hd : 0 < d)
    (ht : 0 < t) :
    deriv (fun x ↦ q * ns * (d + t - x) / (ep * t)) x = (-q) * ns / (ep * t) := by
  have hder : HasDerivAt (fun x ↦ q * ns * (d + t - x) / (ep * t)) _ x :=
    (((hasDerivAt_id' _).const_sub (d + t)).const_mul (q * ns)).div_const (ep * t)
  rw [hder.deriv]
  ring

/-- With two gates, the share b/(b + d) of the flux that passes through the cap has derivative −b/(b + d)² with respect to the cap thickness d at fixed b. -/
theorem double_gate_cap_flux_share_deriv_thickness (d b : ℝ) (hd : 0 < d) (hb : 0 < b) :
    deriv (fun d ↦ b / (b + d)) d = (-b) / (b + d) ^ 2 := by
  have hder : HasDerivAt (fun d ↦ b / (b + d)) _ d :=
    (hasDerivAt_const _ b).fun_div ((hasDerivAt_id' _).const_add b) (by positivity)
  rw [hder.deriv]
  ring

/-- With two gates at equal spacings b = d, the cap field at full depletion equals q·ns/(2·ep), half the single-gate value. -/
theorem equal_gate_spacings_halve_depletion_field (q ns ep d : ℝ) (hq : 0 < q) (hns : 0 < ns) (hep : 0 < ep) (hd : 0 < d) :
    q * ns * d / (ep * (d + d)) = q * ns / (2 * ep) := by
  field_simp
  ring

end ElectrostaticsOfAGateDepletedBoron
